import Mathlib

/-!
# Oxygen fraction at the flammability limit with different inert gases

Fuel vapour, oxygen and inert gas, all ideal, burn adiabatically at constant pressure to CO₂ and water vapour; surplus reactant stays unchanged. At the limit the flame just reaches a fixed temperature T_L.

Moles per mole of fuel burnt: v, oxygen for complete combustion; sx, inert gas added to the stoichiometric fuel–air mixture; ex, surplus oxygen or surplus fuel. Air brings rr moles of nitrogen per mole of oxygen.

Molar enthalpy rises from the initial temperature T₀ to T_L: hi, added inert gas; hn, nitrogen; hf, fuel vapour. g is the rise of one mole of oxygen plus rr moles of nitrogen, divided by hi.

Per mole of fuel, bb is the heat of combustion at T₀ minus the products' enthalpy rise. With steam as inert gas, k is the moles of water formed and q the heat of combustion minus the enthalpy rise of all burnt gas except steam.
-/

open Real

namespace OxygenFractionAtTheFlammabilityLimit

/-- For a stoichiometric mixture of fuel, oxygen and inert gas at the limit, the derivative of the oxygen mole fraction with respect to hi, at fixed v and bb, is v·bb/((1 + v)·hi + bb)². -/
theorem deriv_oxygen_fraction_wrt_inert_enthalpy_rise (v bb hi : ℝ) (hv : 0 < v) (hbb : 0 < bb) (hhi : 0 < hi) :
    deriv (fun hi ↦ v / (1 + v + bb / hi)) hi = v * bb / ((1 + v) * hi + bb) ^ 2 := by
  have hder : HasDerivAt (fun hi ↦ v / (1 + v + bb / hi)) _ hi :=
    (hasDerivAt_const _ v).fun_div (((hasDerivAt_const _ bb).fun_div (hasDerivAt_id' _) (by positivity)).const_add (1 + v)) (by positivity)
  rw [hder.deriv]
  field_simp
  ring

/-- For the same mixture, hi times the derivative of the logarithm of the oxygen mole fraction with respect to hi equals the mole fraction of inert gas. -/
theorem oxygen_fraction_log_log_deriv_eq_inert_gas_fraction (v bb hi : ℝ) (hv : 0 < v) (hbb : 0 < bb) (hhi : 0 < hi) :
    hi * deriv (fun hi ↦ log (v / (1 + v + bb / hi))) hi = bb / hi / (1 + v + bb / hi) := by
  have hder : HasDerivAt (fun hi ↦ log (v / (1 + v + bb / hi))) _ hi :=
    ((hasDerivAt_const _ v).fun_div (((hasDerivAt_const _ bb).fun_div (hasDerivAt_id' _) (by positivity)).const_add (1 + v)) (by positivity)).log (by positivity)
  rw [hder.deriv]
  field_simp
  ring

/-- The nitrogen and added inert gas in the stoichiometric fuel–air mixture, minus the amount of nitrogen that alone would take up the same heat, equals sx·(1 − hi/hn). -/
theorem air_diluent_sub_nitrogen_only_diluent (v rr hi hn sx : ℝ) (hv : 0 < v) (hrr : 0 < rr) (hhi : 0 < hi) (hhn : 0 < hn)
    (hsx : 0 < sx) :
    rr * v + sx - (rr * v * hn + sx * hi) / hn = sx * (1 - hi / hn) := by
  field_simp
  ring

/-- The nitrogen and added inert gas in the stoichiometric fuel–air mixture, minus the amount of the added inert gas that alone would take up the same heat, equals rr·v·(1 − hn/hi). -/
theorem air_diluent_sub_inert_gas_only_diluent (v rr hi hn sx : ℝ) (hv : 0 < v) (hrr : 0 < rr) (hhi : 0 < hi) (hhn : 0 < hn)
    (hsx : 0 < sx) :
    rr * v + sx - (rr * v * hn + sx * hi) / hi = rr * v * (1 - hn / hi) := by
  field_simp
  ring

/-- At the limit, the oxygen mole fraction with ex moles of surplus oxygen and its accompanying nitrogen, minus that of the stoichiometric mixture, equals ex·(1 + sx + v·g) divided by the product of the total moles of the two mixtures. -/
theorem oxygen_fraction_difference_surplus_air (v rr g ex sx : ℝ) (hv : 0 < v) (hrr : 0 < rr) (hg : 0 < g) (hex : 0 < ex) (hsx : 0 < sx)
    (hne : 1 + (1 + rr) * v + sx + ex * (1 + rr - g) ≠ 0)
    (hne1 : (1 + (1 + rr) * v + sx) * (1 + (1 + rr) * v + sx + ex * (1 + rr - g)) ≠ 0) :
    (v + ex) / (1 + (1 + rr) * v + sx + ex * (1 + rr - g)) - v / (1 + (1 + rr) * v + sx) = ex * (1 + sx + v * g) / ((1 + (1 + rr) * v + sx) * (1 + (1 + rr) * v + sx + ex * (1 + rr - g))) := by
  grind

/-- At the limit, the oxygen mole fraction with ex moles of surplus fuel, minus that of the stoichiometric mixture, equals v·ex·(hf/hi − 1) divided by the product of the total moles of the two mixtures. -/
theorem oxygen_fraction_difference_surplus_fuel (v rr hi ex sx hf : ℝ) (hv : 0 < v) (hrr : 0 < rr) (hhi : 0 < hi) (hex : 0 < ex)
    (hsx : 0 < sx) (hhf : 0 < hf) (hne : 1 + (1 + rr) * v + sx - ex * (hf / hi - 1) ≠ 0)
    (hne1 : (1 + (1 + rr) * v + sx) * (1 + (1 + rr) * v + sx - ex * (hf / hi - 1)) ≠ 0) :
    v / (1 + (1 + rr) * v + sx - ex * (hf / hi - 1)) - v / (1 + (1 + rr) * v + sx) = v * ex * (hf / hi - 1) / ((1 + (1 + rr) * v + sx) * (1 + (1 + rr) * v + sx - ex * (hf / hi - 1))) := by
  grind

/-- With steam as the inert gas, hi times the derivative of the amount of added steam at the limit with respect to hi, at fixed q and k, equals minus the sum of added steam and water formed by combustion. -/
theorem added_steam_deriv_wrt_log_enthalpy_rise (hi q k : ℝ) (hhi : 0 < hi) (hq : 0 < q) (hk : 0 < k) :
    hi * deriv (fun hi ↦ q / hi - k) hi = -(q / hi - k + k) := by
  have hder : HasDerivAt (fun hi ↦ q / hi - k) _ hi :=
    ((hasDerivAt_const _ q).fun_div (hasDerivAt_id' _) (by positivity)).sub_const k
  rw [hder.deriv]
  field_simp
  ring

end OxygenFractionAtTheFlammabilityLimit
